import Mathlib

/-!
# Growth rate of a TiN film limited by gas transport and surface reaction

A TiN film grows in steady state from dilute TiCl₄, which diffuses across a gas layer and is consumed by an irreversible first-order surface reaction in excess NH₃. Cgs is the main-stream TiCl₄ number density, hs the mass-transfer coefficient (diffusion coefficient divided by layer width), ks the surface rate coefficient, and Ns the film's Ti number density. The resistances 1/hs and 1/ks add in series, giving the growth rate G = (Cgs/Ns)/(1/hs + 1/ks). The Damköhler number is Da = ks/hs; transport's share of the resistance is w = Da/(1 + Da).

This law neglects the reaction's outflow, a net nus gas molecules (11/6 here) per TiCl₄ consumed. Including it multiplies 1/hs by the outflow factor 1 + nus·xv, where xv is a TiCl₄ mole fraction between the surface and main-stream values. All quantities are positive.
-/

open Real

namespace GrowthRateOfATinFilm

/-- The reaction-controlled rate ks·Cgs/Ns exceeds the growth rate G by a fraction of G equal to the Damköhler number ks/hs. -/
theorem reaction_limit_overestimates_rate_by_damkohler_number (Cgs hs ks Ns : ℝ) (hCgs : 0 < Cgs) (hhs : 0 < hs) (hks : 0 < ks) (hNs : 0 < Ns) :
    ks * Cgs / Ns / (Cgs / Ns / (1 / hs + 1 / ks)) - 1 = ks / hs := by
  field_simp
  ring

/-- The transport-controlled rate hs·Cgs/Ns exceeds the growth rate G by a fraction of G equal to hs/ks, the inverse of the Damköhler number. -/
theorem transport_limit_overestimates_rate_by_inverse_damkohler_number (Cgs hs ks Ns : ℝ) (hCgs : 0 < Cgs) (hhs : 0 < hs) (hks : 0 < ks) (hNs : 0 < Ns) :
    hs * Cgs / Ns / (Cgs / Ns / (1 / hs + 1 / ks)) - 1 = hs / ks := by
  field_simp
  ring

/-- The derivative of ln(1 + nus·xv)/nus with respect to the mole fraction xv is 1/(1 + nus·xv), the inverse of the outflow factor. -/
theorem antiderivative_of_inverse_outflow_factor (nus xv : ℝ) (hnus : 0 < nus) (hxv : 0 < xv) :
    deriv (fun xv ↦ log (1 + nus * xv) / nus) xv = 1 / (1 + nus * xv) := by
  have hder : HasDerivAt (fun xv ↦ log (1 + nus * xv) / nus) _ xv :=
    ((((hasDerivAt_id' _).const_mul nus).const_add 1).log (by positivity)).div_const nus
  rw [hder.deriv]
  field_simp

/-- Multiplying the transport resistance 1/hs by the outflow factor 1 + nus·xv multiplies the total resistance 1/hs + 1/ks by 1 + nus·xv·w, where w is the share of transport without the outflow. -/
theorem total_resistance_ratio_with_outflow_factor (hs ks nus xv : ℝ) (hhs : 0 < hs) (hks : 0 < ks) (hnus : 0 < nus) (hxv : 0 < xv) :
    ((1 + nus * xv) / hs + 1 / ks) / (1 / hs + 1 / ks) = 1 + nus * xv * (ks / hs) / (1 + ks / hs) := by
  field_simp
  ring

/-- At fixed Cgs, ks and Ns, the logarithmic sensitivity hs·∂(ln G)/∂hs of the growth rate to the mass-transfer coefficient equals w, the share of transport in the total resistance. -/
theorem rate_sensitivity_to_mass_transfer_is_transport_share (Cgs hs ks Ns : ℝ) (hCgs : 0 < Cgs) (hhs : 0 < hs) (hks : 0 < ks) (hNs : 0 < Ns) :
    hs * deriv (fun hs ↦ log (Cgs / Ns / (1 / hs + 1 / ks))) hs = ks / hs / (1 + ks / hs) := by
  have hder : HasDerivAt (fun hs ↦ log (Cgs / Ns / (1 / hs + 1 / ks))) _ hs :=
    ((hasDerivAt_const _ (Cgs / Ns)).fun_div (((hasDerivAt_const _ 1).fun_div (hasDerivAt_id' _) (by positivity)).add_const (1 / ks)) (by positivity)).log (by positivity)
  rw [hder.deriv]
  field_simp
  ring

/-- At fixed Cgs, hs and Ns, the logarithmic sensitivity ks·∂(ln G)/∂ks of the growth rate to the surface rate coefficient equals 1 − w, the share of the reaction in the total resistance. -/
theorem rate_sensitivity_to_surface_coefficient_is_reaction_share (Cgs hs ks Ns : ℝ) (hCgs : 0 < Cgs) (hhs : 0 < hs) (hks : 0 < ks) (hNs : 0 < Ns) :
    ks * deriv (fun ks ↦ log (Cgs / Ns / (1 / hs + 1 / ks))) ks = 1 - ks / hs / (1 + ks / hs) := by
  have hder : HasDerivAt (fun ks ↦ log (Cgs / Ns / (1 / hs + 1 / ks))) _ ks :=
    ((hasDerivAt_const _ (Cgs / Ns)).fun_div (((hasDerivAt_const _ 1).fun_div (hasDerivAt_id' _) (by positivity)).const_add (1 / hs)) (by positivity)).log (by positivity)
  rw [hder.deriv]
  field_simp
  ring

end GrowthRateOfATinFilm
